import Mathlib

/-!
# One-mode potential and contact field in a depleted semiconductor slot

A fully depleted n-type slot of width s has its side walls and the contact at its top at zero potential. x runs across the slot from 0 to s, and y from the contact into the semiconductor. Of the uniform donor charge density qN (elementary charge q, donor density N), only the first sine mode is kept, (4/π)qN sin(kx), with k = π/s. The potential is then f(y) sin(kx), with

f(y) = A(1 − e^(−ky)) + [Vs − A(1 − e^(−kd))] sinh(ky)/sinh(kd).

Here A = 4qNs²/(π³ε), where ε is the permittivity, d is the depth at which the walls end, and Vs is the amplitude of the potential Vs sin(kx) at that depth. The field at the contact centre, x = s/2, is f′(0), the derivative with respect to y, counted positive when the field vector points towards the contact.
-/

open Real

namespace OneModePotentialAndContactField

/-- At the depth d where the walls end, the amplitude f of the potential equals Vs. -/
theorem potential_amplitude_at_wall_end (d k A Vs : ℝ) (hd : 0 < d) (hk : 0 < k) (hA : 0 < A) (hVs : 0 < Vs) :
    A * (1 - exp ((-k) * d)) + (Vs - A * (1 - exp ((-k) * d))) * sinh (k * d) / sinh (k * d) = Vs := by
  field_simp
  ring

/-- The field at the contact centre, f′(0), is the sum of kA and k(Vs − A + A e^(−kd))/sinh(kd). -/
theorem field_at_contact_centre (d k A Vs : ℝ) (hd : 0 < d) (hk : 0 < k) (hA : 0 < A) (hVs : 0 < Vs) :
    deriv (fun y ↦ A * (1 - exp ((-k) * y)) + (Vs - A * (1 - exp ((-k) * d))) * sinh (k * y) / sinh (k * d)) 0 = k * A + k * (Vs - A + A * exp ((-k) * d)) / sinh (k * d) := by
  have hder : HasDerivAt (fun y ↦ A * (1 - exp ((-k) * y)) + (Vs - A * (1 - exp ((-k) * d))) * sinh (k * y) / sinh (k * d)) _ 0 :=
    ((((hasDerivAt_id' _).const_mul (-k)).exp.const_sub 1).const_mul A).fun_add ((((hasDerivAt_id' _).const_mul k).sinh.const_mul (Vs - A * (1 - exp ((-k) * d)))).div_const (sinh (k * d)))
  rw [hder.deriv]
  simp
  ring

end OneModePotentialAndContactField
